import Mathlib

/-!
# Reading a resistive memory cell through a series load, alone and in a crossbar

A memory cell is a linear resistor with resistance a in state 1 and b in state 2, unchanged by reading. An ideal source of voltage u drives it in series with a load of resistance y. The swing is the load voltage in state 1 minus that in state 2; qq is the ratio b/a.

In an N×N crossbar with resistance-free lines and floating unselected lines, the unselected cells act as one sneak resistance s in parallel with the selected cell. If they all have resistance r, they form three groups in series, of n, n² and n parallel cells, where n = N−1. Then s = kk·r, which defines the factor kk. For unknown stored patterns, the worst case puts kk·b in parallel with a, and kk·a in parallel with b. All variables are positive reals.
-/

open Real

namespace ReadingAResistiveMemoryCellThrough

/-- The load voltages for cell resistances a and b differ by u(b − a)/(a + b + y + ab/y). -/
theorem voltage_swing_across_series_load (a b y u : ℝ) (ha : 0 < a) (hb : 0 < b) (hy : 0 < y) (hu : 0 < u) :
    u * y / (a + y) - u * y / (b + y) = u * (b - a) / (a + b + y + a * b / y) := by
  field_simp
  ring

/-- With the load a·√qq, the geometric mean of the cell resistances a and qq·a, the swing equals u(√qq − 1)/(√qq + 1). -/
theorem swing_at_geometric_mean_load (a u qq : ℝ) (ha : 0 < a) (hu : 0 < u) (hqq : 0 < qq) :
    u * (a * √qq) / (a + a * √qq) - u * (a * √qq) / (qq * a + a * √qq) = u * (√qq - 1) / (√qq + 1) := by
  grind

/-- With the sneak resistance s in parallel with the cell, the ratio of the effective resistance in state 2 to that in state 1 is (b/a)(a + s)/(b + s). -/
theorem resistance_ratio_with_sneak_path (a b s : ℝ) (ha : 0 < a) (hb : 0 < b) (hs : 0 < s) :
    b * s / (b + s) / (a * s / (a + s)) = b / a * (a + s) / (b + s) := by
  field_simp

/-- The effective resistance ratio (b/a)(a + s)/(b + s), minus one, equals s(b − a)/(a(b + s)). -/
theorem effective_resistance_ratio_minus_one (a b s : ℝ) (ha : 0 < a) (hb : 0 < b) (hs : 0 < s) :
    b / a * (a + s) / (b + s) - 1 = s * (b - a) / (a * (b + s)) := by
  field_simp
  ring

/-- In units of one cell's resistance, the resistances of groups of n, n² and n equal parallel cells add up to (2(n + 1) − 1)/n², which is (2N − 1)/(N − 1)² for N = n + 1. -/
theorem sneak_resistance_factor_of_uniform_array (n : ℝ) (hn : 0 < n) :
    1 / n + 1 / n ^ 2 + 1 / n = (2 * (n + 1) - 1) / n ^ 2 := by
  field_simp
  ring

/-- The conductance of a in parallel with kk·b, minus that of b in parallel with kk·a, equals the isolated cell's conductance difference 1/a − 1/b times the factor 1 − 1/kk. -/
theorem worst_case_conductance_difference (a b kk : ℝ) (ha : 0 < a) (hb : 0 < b) (hkk : 0 < kk) :
    (a + kk * b) / (a * kk * b) - (b + kk * a) / (b * kk * a) = (1 / a - 1 / b) * (1 - 1 / kk) := by
  field_simp
  ring

end ReadingAResistiveMemoryCellThrough
